import Mathlib

/-!
# First-order nonparabolicity correction to the levels of a parabolic well

A particle of mass μ and momentum P moves in a one-dimensional parabolic well of angular frequency ω. Its kinetic energy K is the non-negative solution of K(1 + aK) = T, namely K = 2T/(1 + √(1 + 4aT)). Here T = P²/2μ, and the nonparabolicity a is an inverse energy.

The quantum number n labels the oscillator states |n⟩ at a = 0, with energies ħω(n + 1/2). First-order perturbation theory lowers level n by aMₙ, where Mₙ = ⟨n|T²|n⟩ is the squared norm of

T|n⟩ = (ħω/4)[(2n + 1)|n⟩ − √((n + 1)(n + 2))|n + 2⟩ − √(n(n − 1))|n − 2⟩].

These relations are taken as premises. The theorems check calculus and algebra steps, with T and n treated as real numbers.
-/

open Real

namespace FirstOrderNonparabolicityCorrectionToThe

/-- For T > 0, the derivative of the kinetic energy K = 2T/(1 + √(1 + 4aT)) with respect to the nonparabolicity a, at a = 0, is −T². -/
theorem kinetic_energy_deriv_at_zero_nonparabolicity (T : ℝ) (hT : 0 < T) (hne : 1 + √(1 + 4 * 0 * T) ≠ 0) :
    deriv (fun a ↦ 2 * T / (1 + √(1 + 4 * a * T))) 0 = -T ^ 2 := by
  have hder : HasDerivAt (fun a ↦ 2 * T / (1 + √(1 + 4 * a * T))) _ 0 :=
    (hasDerivAt_const _ (2 * T)).fun_div ((((((hasDerivAt_id' _).const_mul 4).mul_const T).const_add 1).sqrt (by positivity)).const_add 1) (by positivity)
  rw [hder.deriv]
  simp
  ring

/-- The squares of the three coefficients of T|n⟩, in units of (ħω/4)², add up to 6n² + 6n + 3. -/
theorem sum_of_squared_kinetic_coefficients (n : ℝ) :
    (2 * n + 1) ^ 2 + (n + 1) * (n + 2) + n * (n - 1) = 6 * n ^ 2 + 6 * n + 3 := by
  ring

/-- The expression (6n² + 6n + 3)/16 for Mₙ/(ħω)² equals (3/8)((n + 1/2)² + 1/4). -/
theorem kinetic_second_moment_in_terms_of_n_plus_half (n : ℝ) :
    (6 * n ^ 2 + 6 * n + 3) / 16 = 3 / 8 * ((n + 1 / 2) ^ 2 + 1 / 4) := by
  ring

/-- The first-order lowering of level n, which is (3/8)((n + 1/2)² + 1/4) in units of a(ħω)², increases by (3/4)(n + 1) from level n to level n + 1. -/
theorem difference_of_adjacent_first_order_lowerings (n : ℝ) :
    3 / 8 * ((n + 3 / 2) ^ 2 + 1 / 4) - 3 / 8 * ((n + 1 / 2) ^ 2 + 1 / 4) = 3 / 4 * (n + 1) := by
  ring

end FirstOrderNonparabolicityCorrectionToThe
